import Mathlib

/-!
# Squeezing a frit seal line: edge pressure and force per length

A long line of incompressible Newtonian glass frit is squeezed between two rigid, flat, parallel wafers, without slip. Its height is much smaller than its width, and its cross-section area stays constant. End effects, inertia, weight and capillary forces are neglected, and pressure is measured relative to the surrounding gas.

Here g is the height of the line, w its width, cs = w·g its cross-section area, vis the viscosity, and V = −dg/dt the speed at which the upper wafer descends. All are positive.

The theorems take two expressions from the thin-film flow as given: the pressure at distance x from the centre of the line, p(x) = (6·vis·V/g³)·(w²/4 − x²), and its integral across the width, the force per length of line, F = vis·V·w³/g³.
-/

open Real

namespace SqueezingAFritSealLineEdge

/-- The parabolic pressure profile (6·vis·V/g³)·(w²/4 − x²) is zero at the edge x = w/2 of the line. -/
theorem pressure_vanishes_at_edge (g w V vis : ℝ) (hg : 0 < g) (hw : 0 < w) (hV : 0 < V) (hvis : 0 < vis) :
    6 * vis * V / g ^ 3 * (w ^ 2 / 4 - (w / 2) ^ 2) = 0 := by
  ring

/-- Replacing the width w by cs/g in the force per length vis·V·w³/g³ gives vis·V·cs³/g⁶, with the sixth power of the height in the denominator. -/
theorem force_per_length_in_terms_of_cross_section (g V vis cs : ℝ) (hg : 0 < g) (hV : 0 < V) (hvis : 0 < vis) (hcs : 0 < cs) :
    vis * V * (cs / g) ^ 3 / g ^ 3 = vis * V * cs ^ 3 / g ^ 6 := by
  ring

end SqueezingAFritSealLineEdge
